import Mathlib

/-!
# Loading in the ion-enhanced etching of silicon by chlorine

Silicon is etched by chlorine atoms under argon-ion bombardment, in a steady state. Ions remove silicon only at chlorinated sites, and chlorine atoms bind only at unchlorinated ones. Chlorine atoms are generated at a constant rate, have a uniform density, and are lost by pumping, wall recombination and etching.

Rg is the etch rate in silicon atoms per unit area and time, and Ii is its value on a fully chlorinated surface. Jg is the chlorine flux without etching, and Jg − bg·Rg the flux during etching. sg is the binding probability at an unchlorinated site divided by the number of chlorine atoms removed per silicon atom.

The scaled variables are r = Rg/Ii, x = sg·Jg/Ii and the load B = sg·bg, which is proportional to the exposed silicon area. D is the square root of the discriminant of B·r² − (1 + x + B)·r + x.
-/

open Real

namespace LoadingInTheIonEnhancedEtching

/-- For the relation Rg = Ii·sg·(Jg − bg·Rg)/(Ii + sg·(Jg − bg·Rg)), the numerator minus Rg times the denominator equals the loading quadratic in the etch rate Rg. -/
theorem cleared_rate_relation_eq_loading_quadratic (Ii sg bg Jg Rg : ℝ) (hIi : 0 < Ii) (hsg : 0 < sg) (hbg : 0 < bg) (hJg : 0 < Jg)
    (hRg : 0 < Rg) :
    Ii * sg * (Jg - bg * Rg) - Rg * (Ii + sg * (Jg - bg * Rg)) = sg * bg * Rg ^ 2 - (sg * Jg + Ii + sg * bg * Ii) * Rg + sg * Jg * Ii := by
  ring

/-- The discriminant of the scaled loading quadratic equals (1 + x − B)² plus four times the load B. -/
theorem loading_discriminant_eq_square_add_four_load (x B : ℝ) (hx : 0 < x) (hB : 0 < B) :
    (1 + x + B) ^ 2 - 4 * B * x = (1 + x - B) ^ 2 + 4 * B := by
  ring

/-- The derivative of the scaled etch rate r = 2x/(1 + x + B + D) with respect to the load B, at fixed x, is −r(1 − r)/D. -/
theorem deriv_scaled_etch_rate_wrt_load (x B D r : ℝ) (hx : 0 < x) (hB : 0 < B) (hne : 1 + x + B + D ≠ 0)
    (hne1 : 1 + x + B + √((1 + x - B) ^ 2 + 4 * B) ≠ 0) (hne2 : D ≠ 0)
    (eD : D = √((1 + x - B) ^ 2 + 4 * B)) (er : r = 2 * x / (1 + x + B + D)) :
    deriv (fun B ↦ 2 * x / (1 + x + B + √((1 + x - B) ^ 2 + 4 * B))) B = (-r) * (1 - r) / D := by
  subst er eD
  have hder : HasDerivAt (fun B ↦ 2 * x / (1 + x + B + √((1 + x - B) ^ 2 + 4 * B))) _ B :=
    (hasDerivAt_const _ (2 * x)).fun_div (((hasDerivAt_id' _).const_add (1 + x)).fun_add (((((hasDerivAt_id' _).const_sub (1 + x)).fun_pow 2).fun_add ((hasDerivAt_id' _).const_mul 4)).sqrt (by positivity))) hne1
  rw [hder.deriv]
  field_simp
  ring

end LoadingInTheIonEnhancedEtching
